import Mathlib

/-!
# Generation and recombination of holes in a compensated semiconductor

A neutral p-type sample contains acceptors and compensating donors. Every donor is singly positive, an acceptor is either neutral or singly negative, and there are no conduction electrons. P is the number of free holes, D the number of donors and M the number of acceptors minus the number of donors, all in the whole sample. Then P + D acceptors are ionised and M − P are neutral.

A neutral acceptor releases its hole with the constant probability gam per unit time, and each pair of a hole and an ionised acceptor recombines with the constant probability rho per unit time. The total generation and recombination rates at P are gr = gam (M − P) and rr = rho P (P + D). Only in the first theorem, gam and rho denote the total rates themselves. d is a deviation of the hole number from a reference value, which is P in the second theorem.
-/

open Real

namespace GenerationAndRecombinationOfHolesIn

/-- The hole number rises by 1 at the total rate gam and falls by 1 at the total rate rho. The resulting changes of the squared deviation d², each multiplied by its rate, add up to 2d (gam − rho) + gam + rho. -/
theorem squared_deviation_change_from_unit_steps (gam rho d : ℝ) (hgam : 0 < gam) (hrho : 0 < rho) (hd : 0 < d) :
    gam * ((d + 1) ^ 2 - d ^ 2) + rho * ((d - 1) ^ 2 - d ^ 2) = 2 * d * (gam - rho) + gam + rho := by
  ring

/-- When the hole number goes from P to P + d, generation minus recombination changes by exactly −d (gam + rho (2P + D)) − rho d². -/
theorem net_generation_change_linear_plus_quadratic (P D M gam rho d gr rr : ℝ) (hP : 0 < P) (hD : 0 < D) (hM : 0 < M) (hgam : 0 < gam)
    (hrho : 0 < rho) (hd : 0 < d) (egr : gr = gam * (M - P)) (err : rr = rho * P * (P + D)) :
    gam * (M - P - d) - rho * (P + d) * (P + d + D) - (gr - rr) = (-d) * (gam + rho * (2 * P + D)) - rho * d ^ 2 := by
  subst err egr
  ring

/-- The derivative of the recombination rate minus the generation rate with respect to the hole number P is gam + rho (2P + D). -/
theorem deriv_recombination_minus_generation (P D M gam rho : ℝ) (hP : 0 < P) (hD : 0 < D) (hM : 0 < M) (hgam : 0 < gam)
    (hrho : 0 < rho) :
    deriv (fun P ↦ rho * P * (P + D) - gam * (M - P)) P = gam + rho * (2 * P + D) := by
  have hder : HasDerivAt (fun P ↦ rho * P * (P + D) - gam * (M - P)) _ P :=
    (((hasDerivAt_id' _).const_mul rho).fun_mul ((hasDerivAt_id' _).add_const D)).fun_sub (((hasDerivAt_id' _).const_sub M).const_mul gam)
  rw [hder.deriv]
  ring

/-- The logarithmic derivative of the recombination rate with respect to P, minus that of the generation rate, is the sum of the reciprocal numbers of holes, ionised acceptors and neutral acceptors. -/
theorem log_deriv_difference_eq_sum_of_reciprocal_populations (P D M gam rho gr rr : ℝ) (hP : 0 < P) (hD : 0 < D) (hM : 0 < M) (hgam : 0 < gam)
    (hrho : 0 < rho) (hne : gr ≠ 0) (hne1 : M - P ≠ 0) (egr : gr = gam * (M - P))
    (err : rr = rho * P * (P + D)) :
    deriv (fun P ↦ rho * P * (P + D)) P / rr - deriv (fun P ↦ gam * (M - P)) P / gr = 1 / P + 1 / (P + D) + 1 / (M - P) := by
  subst err egr
  have hder1 : HasDerivAt (fun P ↦ rho * P * (P + D)) _ P :=
    ((hasDerivAt_id' _).const_mul rho).fun_mul ((hasDerivAt_id' _).add_const D)
  have hder2 : HasDerivAt (fun P ↦ gam * (M - P)) _ P :=
    ((hasDerivAt_id' _).const_sub M).const_mul gam
  rw [hder1.deriv, hder2.deriv]
  field_simp
  ring

/-- With gam set to the value at which generation and recombination balance at P, the rate gam + rho (2P + D) equals rho D times the factor 1 + 2P/D + (1 + P/D) P/(M − P). -/
theorem relaxation_rate_at_balance_factored_by_donor_number (P D M rho : ℝ) (hP : 0 < P) (hD : 0 < D) (hM : 0 < M) (hrho : 0 < rho) (hne : M - P ≠ 0) :
    rho * P * (P + D) / (M - P) + rho * (2 * P + D) = rho * D * (1 + 2 * P / D + (1 + P / D) * P / (M - P)) := by
  field_simp
  ring

end GenerationAndRecombinationOfHolesIn
